import Mathlib

/-!
# Relative spreads of delay and signal in replica-timed SRAM sensing

An accessed SRAM cell discharges a bit line with a constant current, while kk parallel replica cells discharge a replica line of kk times the capacitance. The signal on the bit line is read when the replica line has fallen by a fixed trigger swing. The cell currents, divided by their common mean, are independent and gamma distributed with mean 1 and standard deviation r. For kk > 2r², the relative spreads (standard deviation over mean) of the delay, s_t, and of the signal, s_V, then follow s_t² = r²/(kk − 2r²) and s_V² = r²(kk + 1 − r²)/(kk − 2r²). These two formulas are premises here. The symbol z stands for kk/2 − r², the amount by which r² lies below kk/2.
-/

open Real

namespace RelativeSpreadsOfDelayAndSignal

/-- The factor √((kk + 1 − r²)/(kk − 2r²)), which multiplies r in the relative signal spread, equals √(1 + 1/kk) at r = 0. -/
theorem signal_spread_factor_at_zero_current_spread (kk : ℝ) (hkk : 0 < kk) (hne : kk - 2 * 0 ≠ 0) :
    √((kk + 1 - 0) / (kk - 2 * 0)) = √(1 + 1 / kk) := by
  field_simp
  ring

/-- With r² = kk/2 − z, the squared relative spread of the delay is kk/(4z) − 1/2. -/
theorem delay_spread_sq_in_terms_of_gap (z kk : ℝ) (hz : 0 < z) (hkk : 0 < kk) :
    (kk / 2 - z) / (2 * z) = kk / (4 * z) - 1 / 2 := by
  field_simp
  ring

/-- With r² = kk/2 − z, the squared relative spread of the signal is kk(kk + 2)/(8z) − 1/2 − z/2. -/
theorem signal_spread_sq_in_terms_of_gap (z kk : ℝ) (hz : 0 < z) (hkk : 0 < kk) :
    (kk / 2 - z) * (kk + 1 - (kk / 2 - z)) / (2 * z) = kk * (kk + 2) / (8 * z) - 1 / 2 - z / 2 := by
  field_simp
  ring

end RelativeSpreadsOfDelayAndSignal
